import Mathlib

/-!
# Phonon-kick dissociation of a defect pair after nonradiative capture

A defect pair in a crystal, such as Zn–O in GaP, captures a carrier without emitting light, and the lattice motion that follows can dissociate the pair. The lattice is classical and harmonic. The initial and final electronic states have the same modes and frequencies but displaced minima, and capture occurs where their potentials cross. The energy released between the two minima is r, and q is the relaxation energy.

P is the square root of the potential energy at the crossing, along the accepting coordinate, above the final minimum. A is the square root of the dissociation energy from that minimum. The correlation between the accepting and reaction coordinates at a given time after capture is g, with 0 < g < 1. The mean motion g P stays below the threshold A, so thermal energy must supply the rest.
-/

open Real

namespace PhononKickDissociationOfADefect

/-- The capture barrier above the initial minimum plus the released energy r equals the potential energy of the crossing above the final minimum, (r + q)²/(4q). -/
theorem capture_barrier_add_released_energy (r q : ℝ) (hr : 0 < r) (hq : 0 < q) :
    ((r + q) / (2 * √q) - √q) ^ 2 + r = (r + q) ^ 2 / (4 * q) := by
  field_simp
  rw [Real.sq_sqrt (by positivity)]
  ring

/-- The least thermal energy needed to reach the dissociation threshold at correlation g equals the dissociation energy A² minus the crossing energy P², plus the extra term (P − g A)²/(1 − g²). -/
theorem kick_barrier_eq_energy_difference_add_extra (A P g : ℝ) (hA : 0 < A) (hP : 0 < P) (hg : 0 < g) (hne : 1 - g ^ 2 ≠ 0) :
    (A - g * P) ^ 2 / (1 - g ^ 2) = A ^ 2 - P ^ 2 + (P - g * A) ^ 2 / (1 - g ^ 2) := by
  field_simp
  ring

end PhononKickDissociationOfADefect
